import Mathlib

/-!
# Pathak–Wagner regularisation of the variational Monte Carlo force: cutoff polynomials and a one-electron model

In variational Monte Carlo with real trial function Ψ, local energy E_L and mean energy E, the energy derivative dE/du for an atomic displacement u contains the Pulay term P=⟨O⟩, with O=2(E_L−E)∂ᵤΨ/Ψ; the force contains −P. To regularise O near nodes, it is multiplied for |x|<1 by the cutoff (2+a3)x²+(−1−2·a3)x⁴+a3·x⁶. Here a3 is the coefficient of x⁶, and x=s/ε, with signed length s=Ψ/|∇Ψ| and cutoff length ε. The Pathak–Wagner cutoff is f; fq is a quartic alternative.

A one-electron model with coordinate z, mass m, period L and spring constant κ assumes H=−(ħ²/2m)d²/dz²+κu²/2 and Ψ = sin t − y, where t=qz, q=2π/L, y=sin(qu) and 0<qu<π/2. With T=ħ²q²/2m and D=1+2y², its mean energy is E=T/D+κu²/2. The O-weighted density of s in this model, G, has the even part (Pq/π)[1/(1+σ²)+2y²(1−σ²)/(1+σ²)²], where σ=qs. These expressions for E and G are taken as given.
-/

open Real

namespace PathakWagnerRegularisationOfTheVariational

/-- For every a3, the cutoff polynomial (2+a3)x² + (−1−2·a3)x⁴ + a3·x⁶ equals 1 at the edge x = 1 of the regularised layer. -/
theorem cutoff_family_equals_one_at_layer_edge (a3 : ℝ) :
    (2 + a3) * 1 ^ 2 + ((-1) - 2 * a3) * 1 ^ 4 + a3 * 1 ^ 6 = 1 := by
  ring

/-- For a3 = 0 and x > 0, the cutoff polynomial equals the quartic fq = 2x² − x⁴. -/
theorem cutoff_family_at_a3_zero_is_quartic (x fq : ℝ) (hx : 0 < x) (efq : fq = 2 * x ^ 2 - x ^ 4) :
    (2 + 0) * x ^ 2 + ((-1) - 2 * 0) * x ^ 4 + 0 * x ^ 6 = fq := by
  subst efq
  ring

/-- For a3 = 7 and x > 0, the cutoff polynomial equals the Pathak–Wagner polynomial f = 7x⁶ − 15x⁴ + 9x². -/
theorem cutoff_family_at_a3_seven_is_pathak_wagner (x f : ℝ) (hx : 0 < x) (ef : f = 7 * x ^ 6 - 15 * x ^ 4 + 9 * x ^ 2) :
    (2 + 7) * x ^ 2 + ((-1) - 2 * 7) * x ^ 4 + 7 * x ^ 6 = f := by
  subst ef
  ring

/-- For the Pathak–Wagner polynomial f and x > 0, the ratio f²/x² equals 49x¹⁰ − 210x⁸ + 351x⁶ − 270x⁴ + 81x². -/
theorem pathak_wagner_squared_over_x_squared_expansion (x f : ℝ) (hx : 0 < x) (ef : f = 7 * x ^ 6 - 15 * x ^ 4 + 9 * x ^ 2) :
    f ^ 2 / x ^ 2 = 49 * x ^ 10 - 210 * x ^ 8 + 351 * x ^ 6 - 270 * x ^ 4 + 81 * x ^ 2 := by
  subst ef
  field_simp
  ring

/-- For y > 0, the model's expression for (HΨ − EΨ)/T, namely sin t − (sin t − y)/D, equals y(1 + 2y sin t)/D, where D = 1 + 2y². -/
theorem model_energy_residual_factorisation (t y : ℝ) (hy : 0 < y) :
    sin t - (sin t - y) / (1 + 2 * y ^ 2) = y * (1 + 2 * y * sin t) / (1 + 2 * y ^ 2) := by
  field_simp
  ring

/-- At the node σ = 0, the bracket 1/(1+σ²) + 2y²(1−σ²)/(1+σ²)² in the even part of the model's density G equals D = 1 + 2y². -/
theorem model_even_density_bracket_at_node (y : ℝ) (hy : 0 < y) (hne : 1 + 0 ^ 2 ≠ 0) (hne1 : (1 + 0 ^ 2) ^ 2 ≠ 0) :
    1 / (1 + 0 ^ 2) + 2 * y ^ 2 * (1 - 0 ^ 2) / (1 + 0 ^ 2) ^ 2 = 1 + 2 * y ^ 2 := by
  ring

end PathakWagnerRegularisationOfTheVariational
